import Mathlib

/-!
# Cross relaxation in a randomly doped lattice: one site's contribution to the donor decay

An ion (the donor), weakly excited by a pulse at time zero, can lose its excitation by cross relaxation to unexcited dopants (acceptors). Each other lattice site holds an acceptor independently with probability x. Transfer is irreversible, the acceptors' constant rates add, and the excitation does not migrate.

W1 is the transfer rate to an acceptor on one given site, and t is the time since the pulse. Averaged over occupations, the probability of surviving transfer is a product over sites, to which this site contributes the factor 1 − x + x·exp(−W1·t). The negative logarithm of that product is the transfer exponent; its time derivative is the instantaneous extra decay rate. The quantity pl = x·exp(−W1·t)/(1 − x + x·exp(−W1·t)) is the probability that the site is occupied, given that the donor is still excited at t. Both theorems assume positive x, W1, t and a nonzero site factor.
-/

open Real

namespace CrossRelaxationInARandomlyDoped

/-- The time derivative of one site's term in the transfer exponent, −ln(1 − x + x·exp(−W1·t)), equals the transfer rate W1 times the conditional occupation probability pl. -/
theorem site_exponent_deriv_eq_rate_mul_occupation (x W1 t pl : ℝ) (hx : 0 < x) (hW1 : 0 < W1) (ht : 0 < t)
    (hne : 1 - x + x * exp ((-W1) * t) ≠ 0)
    (epl : pl = x * exp ((-W1) * t) / (1 - x + x * exp ((-W1) * t))) :
    deriv (fun t ↦ -log (1 - x + x * exp ((-W1) * t))) t = W1 * pl := by
  subst epl
  have hder : HasDerivAt (fun t ↦ -log (1 - x + x * exp ((-W1) * t))) _ t :=
    (((((hasDerivAt_id' _).const_mul (-W1)).exp.const_mul x).const_add (1 - x)).log hne).fun_neg
  rw [hder.deriv]
  ring

/-- The probability pl that the site is occupied, given that the donor is still excited, has the time derivative −W1·pl·(1 − pl). -/
theorem conditional_occupation_obeys_logistic_decay (x W1 t pl : ℝ) (hx : 0 < x) (hW1 : 0 < W1) (ht : 0 < t)
    (hne : 1 - x + x * exp ((-W1) * t) ≠ 0)
    (epl : pl = x * exp ((-W1) * t) / (1 - x + x * exp ((-W1) * t))) :
    deriv (fun t ↦ x * exp ((-W1) * t) / (1 - x + x * exp ((-W1) * t))) t = (-W1) * pl * (1 - pl) := by
  subst epl
  have hder : HasDerivAt (fun t ↦ x * exp ((-W1) * t) / (1 - x + x * exp ((-W1) * t))) _ t :=
    (((hasDerivAt_id' _).const_mul (-W1)).exp.const_mul x).fun_div ((((hasDerivAt_id' _).const_mul (-W1)).exp.const_mul x).const_add (1 - x)) hne
  rw [hder.deriv]
  grind

end CrossRelaxationInARandomlyDoped
